import Mathlib

/-!
# Algebraic steps for the Schrödinger and Dirac K shell of a point nucleus

An electron is bound in the potential −Zs/r of a fixed point nucleus of charge Zs, in Hartree atomic units. In the Schrödinger case, Tk > 0 is its mean kinetic energy.

For a Dirac s₁/₂ state (κ = −1), x = r/α > 0 is the radius in reduced Compton wavelengths, with α the fine-structure constant; ee > 0 is the energy, rest energy included, in units of mc². The coupling Zsα is zg = √(1 − g²), with g > 0. Gs and Fs are the values at x of the real radial functions (r times the radial amplitudes) of the upper and lower components. The real numbers dG and dF stand for their derivatives with respect to x; the radial Dirac equations giving them are premises. Comments write P = Gs² + Fs², Q = Gs² − Fs² and W = 2·Gs·Fs.
-/

open Real

namespace AlgebraicStepsForTheSchrDinger

/-- The expression Tk − Zs·√(2Tk), which serves as a lower bound on the Schrödinger energy, equals (√(2Tk) − Zs)²/2 − Zs²/2. -/
theorem coulomb_energy_bound_complete_square (Zs Tk : ℝ) (hZs : 0 < Zs) (hTk : 0 < Tk) :
    Tk - Zs * √(2 * Tk) = (√(2 * Tk) - Zs) ^ 2 / 2 - Zs ^ 2 / 2 := by
  grind

/-- Given the radial Dirac equations, 2·Gs·dG + 2·Fs·dF, the product-rule expression for dP/dx, equals 2Q/x + 2W. -/
theorem dirac_sum_of_squares_derivative_identity (x g ee Gs Fs zg dF dG : ℝ) (hx : 0 < x) (hg : 0 < g) (hee : 0 < ee)
    (ezg : zg = √(1 - g ^ 2)) (edF : dF = (-Fs) / x + (1 - ee - zg / x) * Gs)
    (edG : dG = Gs / x + (1 + ee + zg / x) * Fs) :
    2 * Gs * dG + 2 * Fs * dF = 2 * (Gs ^ 2 - Fs ^ 2) / x + 4 * Gs * Fs := by
  subst edG edF ezg
  ring

/-- Given the radial Dirac equations, 2·Gs·dG − 2·Fs·dF, the product-rule expression for dQ/dx, equals 2P/x + 2(ee + zg/x)·W. -/
theorem dirac_difference_of_squares_derivative_identity (x g ee Gs Fs zg dF dG : ℝ) (hx : 0 < x) (hg : 0 < g) (hee : 0 < ee)
    (ezg : zg = √(1 - g ^ 2)) (edF : dF = (-Fs) / x + (1 - ee - zg / x) * Gs)
    (edG : dG = Gs / x + (1 + ee + zg / x) * Fs) :
    2 * Gs * dG - 2 * Fs * dF = 2 * (Gs ^ 2 + Fs ^ 2) / x + 2 * (ee + zg / x) * 2 * Gs * Fs := by
  subst edG edF ezg
  ring

/-- Given the radial Dirac equations, 2·Fs·dG + 2·Gs·dF, the product-rule expression for dW/dx, equals 2P − 2(ee + zg/x)·Q. -/
theorem dirac_cross_term_derivative_identity (x g ee Gs Fs zg dF dG : ℝ) (hx : 0 < x) (hg : 0 < g) (hee : 0 < ee)
    (ezg : zg = √(1 - g ^ 2)) (edF : dF = (-Fs) / x + (1 - ee - zg / x) * Gs)
    (edG : dG = Gs / x + (1 + ee + zg / x) * Fs) :
    2 * Fs * dG + 2 * Gs * dF = 2 * (Gs ^ 2 + Fs ^ 2) - 2 * (ee + zg / x) * (Gs ^ 2 - Fs ^ 2) := by
  subst edG edF ezg
  ring

end AlgebraicStepsForTheSchrDinger
